import Mathlib

/-!
# Absorption coefficient and threshold dose from resist stripe widths: error propagation

An image-reversal resist of thickness dd is exposed through a mask opening of width Wq. At depth z and distance x outward from the mask edge, the dose is proportional to D·exp(−gx − αz), with exposure dose D, constant log-slope g and constant absorption coefficient α. Resist remains where the dose reaches a threshold.

The stripe's top width is then Aa + bb·ln(D/D_r), where D_r is the geometric mean of the doses used, Aa is the top width at D_r, and bb = 2/g. The top width exceeds the base width by ww = 2α·dd/g. Hence α = ww/(bb·dd), and ln(D_c/D_r) = (Wq − Aa)/bb, where D_c is the dose at which the top width equals the mask width.

The standard uncertainties of ww, bb and dd are e1, e2 and e3, respectively. Their errors are uncorrelated and propagated to first order. All variables in the theorems are positive.
-/

open Real

namespace AbsorptionCoefficientAndThresholdDoseFrom

/-- For α = ww/(bb·dd), the squares of the partial derivatives with respect to ww, bb and dd, each times the squared uncertainty of that variable, add up to α² times the sum of the squared relative uncertainties, (e1/ww)² + (e2/bb)² + (e3/dd)². -/
theorem absorption_coefficient_first_order_variance (dd ww bb e1 e2 e3 : ℝ) (hdd : 0 < dd) (hww : 0 < ww) (hbb : 0 < bb) (he1 : 0 < e1)
    (he2 : 0 < e2) (he3 : 0 < e3) :
    (deriv (fun ww ↦ ww / (bb * dd)) ww * e1) ^ 2 + (deriv (fun bb ↦ ww / (bb * dd)) bb * e2) ^ 2 + (deriv (fun dd ↦ ww / (bb * dd)) dd * e3) ^ 2 = (ww / (bb * dd)) ^ 2 * ((e1 / ww) ^ 2 + (e2 / bb) ^ 2 + (e3 / dd) ^ 2) := by
  have hder1 : HasDerivAt (fun ww ↦ ww / (bb * dd)) _ ww :=
    (hasDerivAt_id' _).div_const (bb * dd)
  have hder2 : HasDerivAt (fun bb ↦ ww / (bb * dd)) _ bb :=
    (hasDerivAt_const _ ww).fun_div ((hasDerivAt_id' _).mul_const dd) (by positivity)
  have hder3 : HasDerivAt (fun dd ↦ ww / (bb * dd)) _ dd :=
    (hasDerivAt_const _ ww).fun_div ((hasDerivAt_id' _).const_mul bb) (by positivity)
  rw [hder1.deriv, hder2.deriv, hder3.deriv]
  field_simp
  ring

/-- At fixed Wq and Aa, the derivative of ln(D_c/D_r) = (Wq − Aa)/bb with respect to the dose slope bb equals −ln(D_c/D_r)/bb. -/
theorem log_threshold_dose_derivative_wrt_dose_slope (bb Aa Wq : ℝ) (hbb : 0 < bb) (hAa : 0 < Aa) (hWq : 0 < Wq) :
    deriv (fun bb ↦ (Wq - Aa) / bb) bb = (-((Wq - Aa) / bb)) / bb := by
  have hder : HasDerivAt (fun bb ↦ (Wq - Aa) / bb) _ bb :=
    (hasDerivAt_const _ (Wq - Aa)).fun_div (hasDerivAt_id' _) (by positivity)
  rw [hder.deriv]
  ring

end AbsorptionCoefficientAndThresholdDoseFrom
